import Mathlib

/-!
# Transmission midway between nodes in absorbance-modulation lithography: slopes in the rate-constant ratios

Uniform writing light turns a photochromic layer transparent, and a confining wave with nodes turns it opaque again. Both conversions are first-order photoreactions, there is no thermal conversion, and the layer is in its photostationary state with a composition uniform in depth. Only the opaque form absorbs the writing light, following the Beer–Lambert law.

t > 0 is the optical depth of the fully opaque layer at the writing wavelength, in natural-logarithm units. Let k_f be the first-order rate constant of the conversion to the transparent form, and k_b that of the conversion to the opaque form midway between two nodes, where the confining wave is strongest. The transmission at this point is exp(−t·k_b/(k_f + k_b)). The variable g stands for k_f/k_b in the first theorem and for k_b/k_f in the second.
-/

open Real

namespace TransmissionMidwayBetweenNodesInAbsorbance

/-- Midway between nodes, the transmission divided by that of the fully opaque layer, exp(−t), has the derivative t with respect to g = k_f/k_b at g = 0. -/
theorem deriv_transmission_relative_to_opaque_layer_at_zero (t : ℝ) (ht : 0 < t) :
    deriv (fun g ↦ exp (t * g / (1 + g))) 0 = t := by
  have hder : HasDerivAt (fun g ↦ exp (t * g / (1 + g))) _ 0 :=
    (((hasDerivAt_id' _).const_mul t).fun_div ((hasDerivAt_id' _).const_add 1) (by positivity)).exp
  rw [hder.deriv]
  norm_num

/-- Midway between nodes, the transmission has the derivative −t with respect to g = k_b/k_f at g = 0. -/
theorem deriv_transmission_midway_between_nodes_at_zero (t : ℝ) (ht : 0 < t) :
    deriv (fun g ↦ exp ((-t) * g / (1 + g))) 0 = -t := by
  have hder : HasDerivAt (fun g ↦ exp ((-t) * g / (1 + g))) _ 0 :=
    (((hasDerivAt_id' _).const_mul (-t)).fun_div ((hasDerivAt_id' _).const_add 1) (by positivity)).exp
  rw [hder.deriv]
  norm_num

end TransmissionMidwayBetweenNodesInAbsorbance
